import Mathlib

/-!
# Channel shortening by trapped electrons in a p-channel transistor

Under stress, electrons are trapped near the drain of a p-channel transistor, and none escapes. The trapping rate per unit area falls as exp(−x/ell) with the distance x from the original drain edge. The surface inverts where the trapped density per unit area reaches nc, and the inverted strip extends the drain. The off-state leakage current is taken as proportional to exp(−L/Lz), where L is the remaining channel length and Lz a constant length.

B is the initial channel length and t the stress time. The trapping rate at the drain edge is either constant, f, or fading, f · exp(−t/th), with fading time th. At constant rate the strip length is ell · log(f · t/nc), from the start of inversion until the strip reaches the source.
-/

open Real

namespace ChannelShorteningByTrappedElectronsIn

/-- With the strip length ell · log(f · t/nc), the slope of the logarithm of the leakage current against the logarithm of stress time is ell/Lz. -/
theorem leakage_log_log_slope_eq_length_ratio (t B ell f nc Lz : ℝ) (ht : 0 < t) (hB : 0 < B) (hell : 0 < ell) (hf : 0 < f)
    (hnc : 0 < nc) (hLz : 0 < Lz) :
    t * deriv (fun t ↦ log (exp ((-(B - ell * log (f * t / nc))) / Lz))) t = ell / Lz := by
  have hder : HasDerivAt (fun t ↦ log (exp ((-(B - ell * log (f * t / nc))) / Lz))) _ t :=
    (((((((hasDerivAt_id' _).const_mul f).div_const nc).log (by positivity)).const_mul ell).const_sub B).fun_neg.div_const Lz).exp.log (by positivity)
  rw [hder.deriv]
  field_simp

/-- For the fading trapping rate, the expression (f · th/nc) · (1 − exp(−t/th)) for the exponential of strip length over ell has the time derivative (f/nc) · exp(−t/th). -/
theorem deriv_exp_strip_length_of_fading_trapping (t f nc th : ℝ) (ht : 0 < t) (hf : 0 < f) (hnc : 0 < nc) (hth : 0 < th) :
    deriv (fun t ↦ f * th / nc * (1 - exp ((-t) / th))) t = f / nc * exp ((-t) / th) := by
  have hder : HasDerivAt (fun t ↦ f * th / nc * (1 - exp ((-t) / th))) _ t :=
    (((hasDerivAt_id' _).fun_neg.div_const th).exp.const_sub 1).const_mul (f * th / nc)
  rw [hder.deriv]
  field_simp

end ChannelShorteningByTrappedElectronsIn
